import Mathlib

/-!
# Born–Oppenheimer, adiabatic and exact ground-state energies of two coupled oscillators

A light particle (mass m, coordinate x) and a heavy one (mass M, coordinate X) model an electron and a nucleus. Both are oscillators with spring constant k = m·w², so w is the light particle's angular frequency; hb is ħ. Their potential energy Vpot includes the coupling −l·k·x·X, with dimensionless strength 0 < l < 1. At fixed X, the light particle has energy gap Δ = hb·w, and ∂Vpot/∂X has variance σ² = l²·k²·hb/(2·m·w) in its ground state. Let et = √(m/M). In units of hb·w, bo is the Born–Oppenheimer ground-state energy, ex the exact one (both including all zero-point motion), ws the diagonal Born–Oppenheimer correction, bo + ws the adiabatic energy, and et·√(1−l²) the heavy particle's vibrational quantum on the Born–Oppenheimer surface. The formulas for these quantities are taken as given.
-/

open Real

namespace BornOppenheimerAdiabaticAndExactGround

/-- The potential of the coupled oscillators equals a harmonic well for the light particle, centred at l·X with spring constant m·w², plus a harmonic well for the heavy particle with spring constant m·w²·(1 − l²). -/
theorem potential_completed_square (x X m w l Vpot : ℝ) (hm : 0 < m) (hw : 0 < w) (hl : 0 < l)
    (eVpot : Vpot = m * w ^ 2 * (x ^ 2 + X ^ 2) / 2 - l * m * w ^ 2 * x * X) :
    Vpot = m * w ^ 2 * (x - l * X) ^ 2 / 2 + m * w ^ 2 * (1 - l ^ 2) * X ^ 2 / 2 := by
  subst eVpot
  ring

/-- With the model's variance σ² and gap Δ, the expression hb²·σ²/(2·M·Δ²) equals hb·w·l²·(m/M)/4, which is the model's diagonal Born–Oppenheimer correction. -/
theorem gap_bound_expression_eq_diagonal_correction (m M w hb l : ℝ) (hm : 0 < m) (hM : 0 < M) (hw : 0 < w) (hhb : 0 < hb) (hl : 0 < l) :
    hb ^ 2 * (l ^ 2 * (m * w ^ 2) ^ 2 * hb / (2 * m * w)) / (2 * M * (hb * w) ^ 2) = hb * w * l ^ 2 * (m / M) / 4 := by
  field_simp
  ring

/-- In units of hb·w, the square of the exact ground-state energy minus the square of the Born–Oppenheimer energy equals the diagonal correction ws. -/
theorem exact_sq_sub_born_oppenheimer_sq_eq_diagonal_correction (et l bo ex ws : ℝ) (het : 0 < et) (hl : 0 < l) (ebo : bo = (1 + et * √(1 - l ^ 2)) / 2)
    (eex : ex = √((1 + et * √(1 - l ^ 2)) ^ 2 + l ^ 2 * et ^ 2) / 2)
    (ews : ws = l ^ 2 * et ^ 2 / 4) :
    ex ^ 2 - bo ^ 2 = ws := by
  subst ews eex ebo
  field_simp
  rw [Real.sq_sqrt (by positivity)]
  ring

/-- In units of hb·w, the square of the adiabatic energy minus the square of the exact ground-state energy equals the diagonal correction ws times the sum of the heavy particle's vibrational quantum and ws. -/
theorem adiabatic_sq_sub_exact_sq_eq_correction_mul_quantum_add_correction (et l bo ex ws : ℝ) (het : 0 < et) (hl : 0 < l) (ebo : bo = (1 + et * √(1 - l ^ 2)) / 2)
    (eex : ex = √((1 + et * √(1 - l ^ 2)) ^ 2 + l ^ 2 * et ^ 2) / 2)
    (ews : ws = l ^ 2 * et ^ 2 / 4) :
    (bo + ws) ^ 2 - ex ^ 2 = ws * (et * √(1 - l ^ 2) + ws) := by
  subst ews eex ebo
  field_simp
  rw [Real.sq_sqrt (by positivity)]
  ring

end BornOppenheimerAdiabaticAndExactGround
